import Mathlib

/-!
# Vibrational sensitivity and moment of inertia in transition-state theory

In transition-state theory, errors in frequencies and moments of inertia reach the rate constant through the partition functions of the reactants and the transition state. Stable vibrations are treated as quantum harmonic oscillators in thermal equilibrium, and rotations as classical and rigid.

For a mode of frequency ν at temperature T, u = hν/(k_B T) > 0. With levels measured from the potential minimum, its partition function is 1/(2 sinh(u/2)). Su = (u/2) coth(u/2) is the sensitivity of the mode: the magnitude of its coefficient of d ln ν in the differential of the logarithm of the rate constant, at fixed temperature and classical barrier. It splits into a zero-point part u/2 and a thermal part u/(exp u − 1).

For a linear three-atom structure, m1, m2, m3 are the masses, z1, z2, z3 their positions on the axis, and zc the centre of mass.
-/

open Real

namespace VibrationalSensitivityAndMomentOfInertia

/-- For u > 0, u times the derivative with respect to u of the logarithm of the vibrational partition function 1/(2 sinh(u/2)) equals −Su, where Su = (u/2) coth(u/2). -/
theorem log_derivative_of_vibrational_partition_function_eq_neg_sensitivity (u Su : ℝ) (hu : 0 < u) (eSu : Su = u / 2 * cosh (u / 2) / sinh (u / 2)) :
    u * deriv (fun u ↦ log (1 / (2 * sinh (u / 2)))) u = -Su := by
  subst eSu
  have hder : HasDerivAt (fun u ↦ log (1 / (2 * sinh (u / 2)))) _ u :=
    ((hasDerivAt_const _ 1).fun_div (((hasDerivAt_id' _).div_const 2).sinh.const_mul 2) (by positivity)).log (by positivity)
  rw [hder.deriv]
  field_simp
  ring

/-- For u > 0, the thermal part u/(exp u − 1) of the sensitivity has the derivative exp u · (1 − exp(−u) − u)/(exp u − 1)² with respect to u. -/
theorem derivative_of_thermal_part_of_sensitivity (u : ℝ) (hu : 0 < u) (hne : exp u - 1 ≠ 0) (hne1 : (exp u - 1) ^ 2 ≠ 0) :
    deriv (fun u ↦ u / (exp u - 1)) u = exp u * (1 - exp (-u) - u) / (exp u - 1) ^ 2 := by
  have hder : HasDerivAt (fun u ↦ u / (exp u - 1)) _ u :=
    (hasDerivAt_id' _).fun_div ((hasDerivAt_id' _).exp.sub_const 1) hne
  rw [hder.deriv]
  simp only [Real.exp_add, Real.exp_sub, Real.exp_neg]
  field_simp

/-- The moment of inertia of three positive masses on a line about their centre of mass equals the sum, over the three pairs, of the product of the two masses and their squared distance, divided by the total mass. -/
theorem collinear_three_mass_inertia_from_pair_distances (m1 m2 m3 z1 z2 z3 zc : ℝ) (hm1 : 0 < m1) (hm2 : 0 < m2) (hm3 : 0 < m3)
    (ezc : zc = (m1 * z1 + m2 * z2 + m3 * z3) / (m1 + m2 + m3)) :
    m1 * (z1 - zc) ^ 2 + m2 * (z2 - zc) ^ 2 + m3 * (z3 - zc) ^ 2 = (m1 * m2 * (z1 - z2) ^ 2 + m1 * m3 * (z1 - z3) ^ 2 + m2 * m3 * (z2 - z3) ^ 2) / (m1 + m2 + m3) := by
  subst ezc
  field_simp
  ring

end VibrationalSensitivityAndMomentOfInertia
